import Mathlib

/-!
# Carbonyl fluoride residue in a wet plasma exhaust

CF₄ is broken up completely in a steam torch. The outlet gas is an ideal mixture of COF₂, H₂O, CO₂, HF and inert N₂, in equilibrium with respect to COF₂ + H₂O ⇌ CO₂ + 2 HF at one temperature and pressure.

All amounts are in moles per mole of CF₄ fed: x is the COF₂ left, ex the steam fed minus the 2 moles needed for complete conversion, b the nitrogen, and Nt the total amount of outlet gas. P is the total pressure divided by the standard pressure, and Kp is the dimensionless equilibrium constant of the reaction as written.

With ample excess steam and a small residue, the wet mole fraction of COF₂ is approximately 16·P/(Kp·ex·(5 + ex + b)²).
-/

open Real

namespace CarbonylFluorideResidueInAWet

/-- The amounts of COF₂ (x), H₂O (ex + x), CO₂ (1 − x), HF (4 − 2x) and N₂ (b) add up to 5 + ex + b − x. -/
theorem total_outlet_amount (x ex b Nt : ℝ) (hx : 0 < x) (hex : 0 < ex) (hb : 0 < b)
    (eNt : Nt = x + (ex + x) + (1 - x) + (4 - 2 * x) + b) :
    Nt = 5 + ex + b - x := by
  subst eNt
  ring

/-- For the approximate COF₂ mole fraction with ample water, the logarithmic derivative with respect to ln ex, at fixed b, P and Kp, is −1 − 2·ex/(5 + ex + b). -/
theorem log_sensitivity_of_cof2_fraction_to_excess_steam (ex b P Kp : ℝ) (hex : 0 < ex) (hb : 0 < b) (hP : 0 < P) (hKp : 0 < Kp) :
    ex * deriv (fun ex ↦ log (16 * P / (Kp * ex * (5 + ex + b) ^ 2))) ex = (-1) - 2 * ex / (5 + ex + b) := by
  have hder : HasDerivAt (fun ex ↦ log (16 * P / (Kp * ex * (5 + ex + b) ^ 2))) _ ex :=
    ((hasDerivAt_const _ (16 * P)).fun_div (((hasDerivAt_id' _).const_mul Kp).fun_mul ((((hasDerivAt_id' _).const_add 5).add_const b).fun_pow 2)) (by positivity)).log (by positivity)
  rw [hder.deriv]
  field_simp
  ring

end CarbonylFluorideResidueInAWet
